import Mathlib

/-!
# Least-squares placement of cuts with a minimum spacing

Cuts on a single track have desired centres and must be placed with their centres at least g apart, at the smallest sum of squared displacements (the cost). For two cuts p and q, ap and aq are the desired centres, and xp and xq the placed ones.

For cuts kept in order along the track, subtracting i·g from both centres of cut i gives reduced positions, which only have to be nondecreasing. d1, d2 and d3 are reduced desired centres of individual cuts. yy and zz are two candidate reduced placed positions of the same cut, and v is the common reduced placed position of a block of cuts. ep is a displacement from v, counted upward where it is added and downward where it is subtracted.
-/

open Real

namespace LeastSquaresPlacementOfCutsWith

/-- When two cuts exchange their placed positions, the cost before minus the cost after is 2(xp − xq)(aq − ap). -/
theorem cost_difference_of_exchanging_two_cuts (xp xq ap aq : ℝ) :
    (xp - ap) ^ 2 + (xq - aq) ^ 2 - (xq - ap) ^ 2 - (xp - aq) ^ 2 = 2 * (xp - xq) * (aq - ap) := by
  ring

/-- For one cut, the squared displacement at the midpoint of two candidate positions is the average of their two squared displacements minus a quarter of the squared distance between them. -/
theorem squared_displacement_at_midpoint (d1 yy zz : ℝ) :
    ((yy + zz) / 2 - d1) ^ 2 = (yy - d1) ^ 2 / 2 + (zz - d1) ^ 2 / 2 - (yy - zz) ^ 2 / 4 := by
  ring

/-- When a block of three cuts at the common reduced position v slides by ep, the derivative of its cost with respect to ep at ep = 0 is 2(3v − d1 − d2 − d3). -/
theorem deriv_cost_of_sliding_three_cut_block (v d1 d2 d3 : ℝ) :
    deriv (fun ep ↦ (v + ep - d1) ^ 2 + (v + ep - d2) ^ 2 + (v + ep - d3) ^ 2) 0 = 2 * (3 * v - d1 - d2 - d3) := by
  have hder : HasDerivAt (fun ep ↦ (v + ep - d1) ^ 2 + (v + ep - d2) ^ 2 + (v + ep - d3) ^ 2) _ 0 :=
    (((((hasDerivAt_id' _).const_add v).sub_const d1).fun_pow 2).fun_add ((((hasDerivAt_id' _).const_add v).sub_const d2).fun_pow 2)).fun_add ((((hasDerivAt_id' _).const_add v).sub_const d3).fun_pow 2)
  rw [hder.deriv]
  ring

/-- Moving two cuts from the common reduced position v down by ep changes their cost by 2·ep·(d1 + d2 − 2v) + 2·ep². -/
theorem cost_change_of_lowering_two_cuts (v ep d1 d2 : ℝ) :
    (v - ep - d1) ^ 2 + (v - ep - d2) ^ 2 - (v - d1) ^ 2 - (v - d2) ^ 2 = 2 * ep * (d1 + d2 - 2 * v) + 2 * ep ^ 2 := by
  ring

end LeastSquaresPlacementOfCutsWith
